import Mathlib

/-!
# Eddy currents in a conducting sphere: matching the field at the surface

A homogeneous, nonmagnetic sphere of radius a obeys Ohm's law and lies in a uniform alternating magnetic field; displacement current is neglected. The induced electric field is azimuthal and proportional to u(r) sin θ, where r is the distance from the centre and θ the angle from the field axis. Inside, u = C·g(kr); outside, u = r + D/r², with constants C and D. Here k = (1+i)/δ, with δ the skin depth.

In the theorems, g is the value at x of the inner radial function cosh x/x − sinh x/x², and deriv is the derivative of this function with respect to x. The dimensionless argument x stands in the place of ka. It is real and positive in the theorems, whereas ka is complex for the sphere.
-/

open Real

namespace EddyCurrentsInAConductingSphere

/-- For real x > 0, twice the inner radial function plus x times its derivative equals sinh x. -/
theorem two_g_add_x_mul_deriv_eq_sinh (x g : ℝ) (hx : 0 < x) (eg : g = cosh x / x - sinh x / x ^ 2) :
    2 * g + x * deriv (fun x ↦ cosh x / x - sinh x / x ^ 2) x = sinh x := by
  subst eg
  have hder : HasDerivAt (fun x ↦ cosh x / x - sinh x / x ^ 2) _ x :=
    ((hasDerivAt_id' _).cosh.fun_div (hasDerivAt_id' _) (by positivity)).fun_sub ((hasDerivAt_id' _).sinh.fun_div ((hasDerivAt_id' _).fun_pow 2) (by positivity))
  rw [hder.deriv]
  field_simp
  ring

/-- With C = 3a/sinh x and D chosen to make u continuous at r = a, the outer and inner solutions have the same slope du/dr there, for real x > 0 in the place of ka. -/
theorem outer_slope_eq_inner_slope_at_surface (x g : ℝ) (hx : 0 < x) (eg : g = cosh x / x - sinh x / x ^ 2) :
    1 - 2 * (3 * g / sinh x - 1) = 3 * x * deriv (fun x ↦ cosh x / x - sinh x / x ^ 2) x / sinh x := by
  subst eg
  have hder : HasDerivAt (fun x ↦ cosh x / x - sinh x / x ^ 2) _ x :=
    ((hasDerivAt_id' _).cosh.fun_div (hasDerivAt_id' _) (by positivity)).fun_sub ((hasDerivAt_id' _).sinh.fun_div ((hasDerivAt_id' _).fun_pow 2) (by positivity))
  rw [hder.deriv]
  field_simp
  ring

end EddyCurrentsInAConductingSphere
